import Mathlib

/-!
# Band numbering and vibrational constants of a diatomic molecule from isotope shifts

Two isotopologues of a diatomic molecule share one Born–Oppenheimer curve, with first-order WKB levels. For a Morse curve the vibrational term is G(v) = w(v+½) − x(v+½)², with w = ωₑ, x = ωₑxₑ. The second isotopologue has rr·w and rr²·x, where rr = √(μ₁/μ₂) for reduced masses μ₁, μ₂. Band v→v+1 has origin G(v+1) − G(v); its shift is the first isotopologue's origin minus the second's.

Three successive bands with upper levels n−1, n, n+1 have measured origins d1, d2, d3 (first isotopologue) and shifts e1, e2, e3. As and Ss are the mean origin and mean shift, bs = (d1−d3)/2, and Ns = (As − Ss/(1−rr))/(rr·bs) estimates n. At fixed n, As + n·bs estimates ωₑ and bs/2 estimates ωₑxₑ. Adding yc(v+½)³ to G, with Dunham coefficient yc = Y₃₀, gives these bands the origins g1, g2, g3.
-/

open Real

namespace BandNumberingAndVibrationalConstantsOf

/-- For Morse levels the isotope shift of the band v → v+1 equals (1 − rr)·[ν − 2·rr·x·(v+1)], where ν = w − 2x(v+1) is the band origin of the first isotopologue. -/
theorem morse_isotope_shift_factorization (w x v rr : ℝ) (hw : 0 < w) (hx : 0 < x) (hv : 0 < v) (hrr : 0 < rr) :
    w - x * ((v + 3 / 2) ^ 2 - (v + 1 / 2) ^ 2) - (rr * w - rr ^ 2 * x * ((v + 3 / 2) ^ 2 - (v + 1 / 2) ^ 2)) = (1 - rr) * (w - 2 * x * (v + 1) - rr * 2 * x * (v + 1)) := by
  ring

/-- At fixed n, the squared derivatives of the ωₑ estimate with respect to the three band origins add up to 1/3 + n²/2. -/
theorem harmonic_wavenumber_sum_of_squared_sensitivities (n d1 d2 d3 : ℝ) (hn : 0 < n) (hd1 : 0 < d1) (hd2 : 0 < d2) (hd3 : 0 < d3) :
    (deriv (fun d1 ↦ (d1 + d2 + d3) / 3 + n * ((d1 - d3) / 2)) d1) ^ 2 + (deriv (fun d2 ↦ (d1 + d2 + d3) / 3 + n * ((d1 - d3) / 2)) d2) ^ 2 + (deriv (fun d3 ↦ (d1 + d2 + d3) / 3 + n * ((d1 - d3) / 2)) d3) ^ 2 = 1 / 3 + n ^ 2 / 2 := by
  have hder1 : HasDerivAt (fun d1 ↦ (d1 + d2 + d3) / 3 + n * ((d1 - d3) / 2)) _ d1 :=
    ((((hasDerivAt_id' _).add_const d2).add_const d3).div_const 3).fun_add ((((hasDerivAt_id' _).sub_const d3).div_const 2).const_mul n)
  have hder2 : HasDerivAt (fun d2 ↦ (d1 + d2 + d3) / 3 + n * ((d1 - d3) / 2)) _ d2 :=
    ((((hasDerivAt_id' _).const_add d1).add_const d3).div_const 3).add_const (n * ((d1 - d3) / 2))
  have hder3 : HasDerivAt (fun d3 ↦ (d1 + d2 + d3) / 3 + n * ((d1 - d3) / 2)) _ d3 :=
    (((hasDerivAt_id' _).const_add (d1 + d2)).div_const 3).fun_add ((((hasDerivAt_id' _).const_sub d1).div_const 2).const_mul n)
  rw [hder1.deriv, hder2.deriv, hder3.deriv]
  ring

/-- The squared derivatives of the ωₑxₑ estimate (d1 − d3)/4 with respect to the two outer band origins add up to 1/8. -/
theorem anharmonicity_sum_of_squared_sensitivities (d1 d3 : ℝ) (hd1 : 0 < d1) (hd3 : 0 < d3) :
    (deriv (fun d1 ↦ (d1 - d3) / 2 / 2) d1) ^ 2 + (deriv (fun d3 ↦ (d1 - d3) / 2 / 2) d3) ^ 2 = 1 / 8 := by
  have hder1 : HasDerivAt (fun d1 ↦ (d1 - d3) / 2 / 2) _ d1 :=
    (((hasDerivAt_id' _).sub_const d3).div_const 2).div_const 2
  have hder2 : HasDerivAt (fun d3 ↦ (d1 - d3) / 2 / 2) _ d3 :=
    (((hasDerivAt_id' _).const_sub d1).div_const 2).div_const 2
  rw [hder1.deriv, hder2.deriv]
  ring

/-- At fixed n, the product of the derivatives of the ωₑ and ωₑxₑ estimates with respect to a band origin, summed over the two outer origins d1 and d3, equals n/4. -/
theorem harmonic_and_anharmonic_sum_of_sensitivity_products (n d1 d2 d3 : ℝ) (hn : 0 < n) (hd1 : 0 < d1) (hd2 : 0 < d2) (hd3 : 0 < d3) :
    deriv (fun d1 ↦ (d1 + d2 + d3) / 3 + n * ((d1 - d3) / 2)) d1 * deriv (fun d1 ↦ (d1 - d3) / 2 / 2) d1 + deriv (fun d3 ↦ (d1 + d2 + d3) / 3 + n * ((d1 - d3) / 2)) d3 * deriv (fun d3 ↦ (d1 - d3) / 2 / 2) d3 = n / 4 := by
  have hder1 : HasDerivAt (fun d1 ↦ (d1 + d2 + d3) / 3 + n * ((d1 - d3) / 2)) _ d1 :=
    ((((hasDerivAt_id' _).add_const d2).add_const d3).div_const 3).fun_add ((((hasDerivAt_id' _).sub_const d3).div_const 2).const_mul n)
  have hder2 : HasDerivAt (fun d1 ↦ (d1 - d3) / 2 / 2) _ d1 :=
    (((hasDerivAt_id' _).sub_const d3).div_const 2).div_const 2
  have hder3 : HasDerivAt (fun d3 ↦ (d1 + d2 + d3) / 3 + n * ((d1 - d3) / 2)) _ d3 :=
    (((hasDerivAt_id' _).const_add (d1 + d2)).div_const 3).fun_add ((((hasDerivAt_id' _).const_sub d1).div_const 2).const_mul n)
  have hder4 : HasDerivAt (fun d3 ↦ (d1 - d3) / 2 / 2) _ d3 :=
    (((hasDerivAt_id' _).const_sub d1).div_const 2).div_const 2
  rw [hder1.deriv, hder2.deriv, hder3.deriv, hder4.deriv]
  ring

/-- With the unrounded estimate Ns in place of n, the ωₑ estimate As + Ns·bs equals [(1 + rr)·As − Ss/(1 − rr)]/rr. -/
theorem harmonic_wavenumber_from_unrounded_numbering (rr d1 d2 d3 e1 e2 e3 As Ss bs Ns : ℝ) (hrr : 0 < rr) (hd1 : 0 < d1) (hd2 : 0 < d2)
    (hd3 : 0 < d3) (he1 : 0 < e1) (he2 : 0 < e2) (he3 : 0 < e3) (hne : rr * bs ≠ 0)
    (hne1 : 1 - rr ≠ 0) (eAs : As = (d1 + d2 + d3) / 3) (eSs : Ss = (e1 + e2 + e3) / 3)
    (ebs : bs = (d1 - d3) / 2) (eNs : Ns = (As - Ss / (1 - rr)) / (rr * bs)) :
    As + Ns * bs = ((1 + rr) * As - Ss / (1 - rr)) / rr := by
  subst eNs ebs eSs eAs
  grind

/-- At fixed origins and shifts, minus the derivative of the numbering estimate Ns with respect to rr, the square root of the reduced-mass ratio, equals Ss/[rr·bs·(1 − rr)²] + Ns/rr. -/
theorem numbering_estimate_sensitivity_to_mass_ratio (rr d1 d2 d3 e1 e2 e3 As Ss bs Ns : ℝ) (hrr : 0 < rr) (hd1 : 0 < d1) (hd2 : 0 < d2)
    (hd3 : 0 < d3) (he1 : 0 < e1) (he2 : 0 < e2) (he3 : 0 < e3) (hne : rr * bs ≠ 0)
    (hne1 : 1 - rr ≠ 0) (hne2 : rr * ((d1 - d3) / 2) ≠ 0) (hne3 : rr * bs * (1 - rr) ^ 2 ≠ 0)
    (eAs : As = (d1 + d2 + d3) / 3) (eSs : Ss = (e1 + e2 + e3) / 3)
    (ebs : bs = (d1 - d3) / 2) (eNs : Ns = (As - Ss / (1 - rr)) / (rr * bs)) :
    -deriv (fun rr ↦ ((d1 + d2 + d3) / 3 - (e1 + e2 + e3) / 3 / (1 - rr)) / (rr * ((d1 - d3) / 2))) rr = Ss / (rr * bs * (1 - rr) ^ 2) + Ns / rr := by
  subst eNs ebs eSs eAs
  have hder : HasDerivAt (fun rr ↦ ((d1 + d2 + d3) / 3 - (e1 + e2 + e3) / 3 / (1 - rr)) / (rr * ((d1 - d3) / 2))) _ rr :=
    (((hasDerivAt_const _ ((e1 + e2 + e3) / 3)).fun_div ((hasDerivAt_id' _).const_sub 1) hne1).const_sub ((d1 + d2 + d3) / 3)).fun_div ((hasDerivAt_id' _).mul_const ((d1 - d3) / 2)) hne2
  rw [hder.deriv]
  field_simp
  ring

/-- A cubic term with coefficient yc adds yc·(3n² + ¼) to the Morse origin w − 2xn of the band with upper level n. -/
theorem band_origin_with_cubic_term (w x n yc g2 : ℝ) (hw : 0 < w) (hx : 0 < x) (hn : 0 < n) (hyc : 0 < yc)
    (eg2 : g2 = w - 2 * x * n + yc * ((n + 1 / 2) ^ 3 - (n - 1 / 2) ^ 3)) :
    g2 = w - 2 * x * n + yc * (3 * n ^ 2 + 1 / 4) := by
  subst eg2
  ring

/-- With the cubic term included, the second difference g1 − 2·g2 + g3 of three successive band origins equals 6·yc. -/
theorem second_difference_of_origins_eq_six_times_cubic_coefficient (w x n yc g1 g2 g3 : ℝ) (hw : 0 < w) (hx : 0 < x) (hn : 0 < n) (hyc : 0 < yc)
    (eg1 : g1 = w - 2 * x * (n - 1) + yc * ((n - 1 / 2) ^ 3 - (n - 3 / 2) ^ 3))
    (eg2 : g2 = w - 2 * x * n + yc * ((n + 1 / 2) ^ 3 - (n - 1 / 2) ^ 3))
    (eg3 : g3 = w - 2 * x * (n + 1) + yc * ((n + 3 / 2) ^ 3 - (n + 1 / 2) ^ 3)) :
    g1 - 2 * g2 + g3 = 6 * yc := by
  subst eg3 eg2 eg1
  ring

/-- Applied to three successive band origins that include the cubic term, the Morse estimate of ωₑ gives w − (3n² − 9/4)·yc. -/
theorem harmonic_wavenumber_estimate_bias_from_cubic_term (w x n yc g1 g2 g3 : ℝ) (hw : 0 < w) (hx : 0 < x) (hn : 0 < n) (hyc : 0 < yc)
    (eg1 : g1 = w - 2 * x * (n - 1) + yc * ((n - 1 / 2) ^ 3 - (n - 3 / 2) ^ 3))
    (eg2 : g2 = w - 2 * x * n + yc * ((n + 1 / 2) ^ 3 - (n - 1 / 2) ^ 3))
    (eg3 : g3 = w - 2 * x * (n + 1) + yc * ((n + 3 / 2) ^ 3 - (n + 1 / 2) ^ 3)) :
    (g1 + g2 + g3) / 3 + n * (g1 - g3) / 2 = w - (3 * n ^ 2 - 9 / 4) * yc := by
  subst eg3 eg2 eg1
  ring

end BandNumberingAndVibrationalConstantsOf
